import Mathlib

/-!
# Floating-gate overdrive and tunnelling current in NAND read disturb

Reading a NAND string applies a pass voltage to unselected cells, so electrons tunnel onto erased floating gates and raise their thresholds. A floating gate has charge Qf, constant total capacitance CT and constant capacitance CG to the control gate at voltage VG. With the other terminals grounded, its potential is V_F = (CG·VG + Qf)/CT. Threshold is reached at V_F = Von, giving the threshold voltage V_T = (CT·Von − Qf)/CG. The overdrive is VG − V_T.

The tunnelling current is assumed proportional to exp((V_F − V_r)/s), with constant slope voltage s and V_r = Von + CG·Ur/CT, the floating-gate potential at reference overdrive Ur. The symbol w stands for s·CT/CG. The number of reads taking the threshold from its initial value V0 to the limit VL is proportional to exp(VL/w) − exp(V0/w). The theorems take all their variables positive.
-/

open Real

namespace FloatingGateOverdriveAndTunnellingCurrent

/-- The floating-gate potential (CG·VG + Qf)/CT equals Von plus CG/CT times the overdrive VG − V_T. -/
theorem floating_gate_potential_in_terms_of_overdrive (CG CT Qf VG Von : ℝ) (hCG : 0 < CG) (hCT : 0 < CT) (hQf : 0 < Qf) (hVG : 0 < VG)
    (hVon : 0 < Von) :
    (CG * VG + Qf) / CT = Von + CG / CT * (VG - (CT * Von - Qf) / CG) := by
  field_simp
  ring

/-- The exponential factor of the tunnelling current, exp((V_F − V_r)/s), equals exp((VG − V_T − Ur)/(s·CT/CG)). -/
theorem tunnelling_exponential_in_terms_of_overdrive (CG CT Qf VG Von Ur s : ℝ) (hCG : 0 < CG) (hCT : 0 < CT) (hQf : 0 < Qf) (hVG : 0 < VG)
    (hVon : 0 < Von) (hUr : 0 < Ur) (hs : 0 < s) :
    exp (((CG * VG + Qf) / CT - (Von + CG * Ur / CT)) / s) = exp ((VG - (CT * Von - Qf) / CG - Ur) / (s * CT / CG)) := by
  field_simp
  ring

/-- At fixed VL and w, the factor exp(VL/w) − exp(V0/w) in the allowed number of reads has derivative −exp(V0/w)/w with respect to the initial threshold V0. -/
theorem read_number_factor_deriv_initial_threshold (w V0 VL : ℝ) (hw : 0 < w) (hV0 : 0 < V0) (hVL : 0 < VL) :
    deriv (fun V0 ↦ exp (VL / w) - exp (V0 / w)) V0 = (-exp (V0 / w)) / w := by
  have hder : HasDerivAt (fun V0 ↦ exp (VL / w) - exp (V0 / w)) _ V0 :=
    ((hasDerivAt_id' _).div_const w).exp.const_sub (exp (VL / w))
  rw [hder.deriv]
  ring

end FloatingGateOverdriveAndTunnellingCurrent
